import Mathlib

/-!
# Saturation curve and bubble temperature at the onset of nucleate boiling

A vapour bubble sits in a liquid at pressure pp, whose saturation temperature is Ts. The vapour is an ideal gas with specific gas constant RR, the latent heat per unit mass hh is constant, and the specific volume of the liquid is neglected against that of the vapour. The saturation pressure at temperature TT is then pp · exp(hh/RR · (1/Ts − 1/TT)).

In a bubble of radius r with surface tension σ, the vapour pressure exceeds pp by 2σ/r. The number s = 2σ/(r · pp) is this excess divided by the liquid pressure, and b = RR · Ts/hh. The equilibrium temperature of the bubble, divided by Ts, is 1/(1 − b · log(1 + s)), with the natural logarithm.
-/

open Real

namespace SaturationCurveAndBubbleTemperatureAt

/-- The slope of the exponential saturation curve at temperature TT is hh/(RR · TT²) times the saturation pressure there. This is the Clapeyron equation for an ideal vapour of negligible liquid volume. -/
theorem deriv_saturation_pressure (TT Ts hh RR pp : ℝ) (hTT : 0 < TT) (hTs : 0 < Ts) (hhh : 0 < hh) (hRR : 0 < RR)
    (hpp : 0 < pp) :
    deriv (fun TT ↦ pp * exp (hh / RR * (1 / Ts - 1 / TT))) TT = hh / (RR * TT ^ 2) * pp * exp (hh / RR * (1 / Ts - 1 / TT)) := by
  have hder : HasDerivAt (fun TT ↦ pp * exp (hh / RR * (1 / Ts - 1 / TT))) _ TT :=
    ((((hasDerivAt_const _ 1).fun_div (hasDerivAt_id' _) (by positivity)).const_sub (1 / Ts)).const_mul (hh / RR)).exp.const_mul pp
  rw [hder.deriv]
  ring

/-- The derivative of the ratio of bubble temperature to saturation temperature with respect to s, taken at s = 0, is b. -/
theorem deriv_bubble_temperature_ratio_at_zero (b : ℝ) (hb : 0 < b) (hne : 1 - b * log (1 + 0) ≠ 0) :
    deriv (fun s ↦ 1 / (1 - b * log (1 + s))) 0 = b := by
  have hder : HasDerivAt (fun s ↦ 1 / (1 - b * log (1 + s))) _ 0 :=
    (hasDerivAt_const _ 1).fun_div (((((hasDerivAt_id' _).const_add 1).log (by positivity)).const_mul b).const_sub 1) (by positivity)
  rw [hder.deriv]
  norm_num

end SaturationCurveAndBubbleTemperatureAt
